import Mathlib

/-!
# Effective permittivities of a cylinder array in the Maxwell Garnett approximation

Parallel circular cylinders of relative permittivity kc fill the volume fraction p of a matrix of relative permittivity km. Both materials are linear, isotropic dielectrics without free charge. The effective relative permittivity is epar for an average field E along the cylinder axes and eperp for one across them.

For the transverse field, each cylinder sits in a concentric circular cell of radius b, with p as its area fraction. The potential on the cell rim is that of the uniform field E. In polar coordinates r, φ about the cylinder axis, with φ measured from the field direction, the potential in the matrix is −E·(A1·r + B1·b²/r)·cos φ. The uniform field inside the cylinder is C1·E. The contrast factor is bt = (kc − km)/(kc + km).
-/

open Real

namespace EffectivePermittivitiesOfACylinderArray

/-- For the transverse field, the radial displacement at the cell rim, divided by ε₀·E·cos φ, equals the Maxwell Garnett permittivity eperp. -/
theorem rim_displacement_eq_transverse_permittivity (kc km p bt A1 B1 eperp : ℝ) (hkc : 0 < kc) (hkm : 0 < km) (hp : 0 < p)
    (hne : 1 - p * bt ≠ 0) (hne1 : (1 - p) * kc + (1 + p) * km ≠ 0)
    (ebt : bt = (kc - km) / (kc + km)) (eA1 : A1 = 1 / (1 - p * bt))
    (eB1 : B1 = (-p) * bt * A1)
    (eeperp : eperp = km * ((1 + p) * kc + (1 - p) * km) / ((1 - p) * kc + (1 + p) * km)) :
    km * (A1 - B1) = eperp := by
  subst eeperp eB1 eA1 ebt
  field_simp
  ring

/-- For the transverse field, the displacement averaged over cylinder and matrix, divided by ε₀·E, equals the Maxwell Garnett permittivity eperp. -/
theorem mean_displacement_eq_transverse_permittivity (kc km p bt A1 C1 eperp : ℝ) (hkc : 0 < kc) (hkm : 0 < km) (hp : 0 < p)
    (hne : 1 - p * bt ≠ 0) (hne1 : (1 - p) * kc + (1 + p) * km ≠ 0)
    (ebt : bt = (kc - km) / (kc + km)) (eA1 : A1 = 1 / (1 - p * bt))
    (eC1 : C1 = 2 * km * A1 / (kc + km))
    (eeperp : eperp = km * ((1 + p) * kc + (1 - p) * km) / ((1 - p) * kc + (1 + p) * km)) :
    p * kc * C1 + (1 - p) * km * A1 = eperp := by
  subst eeperp eC1 eA1 ebt
  field_simp
  ring

/-- The difference between the parallel and the transverse permittivity equals p·(1 − p)·(kc − km)² divided by (1 − p)·kc + (1 + p)·km. -/
theorem parallel_sub_transverse_permittivity (kc km p epar eperp : ℝ) (hkc : 0 < kc) (hkm : 0 < km) (hp : 0 < p)
    (hne : (1 - p) * kc + (1 + p) * km ≠ 0) (eepar : epar = p * kc + (1 - p) * km)
    (eeperp : eperp = km * ((1 + p) * kc + (1 - p) * km) / ((1 - p) * kc + (1 + p) * km)) :
    epar - eperp = p * (1 - p) * (kc - km) ^ 2 / ((1 - p) * kc + (1 + p) * km) := by
  subst eeperp eepar
  grind

/-- When the cylinders turn from transverse to parallel at fixed electrode charge, the stored energy density falls by (epar − eperp)·eperp/epar, in units of ε₀E²/2 with E the field in the transverse state. -/
theorem fixed_charge_energy_drop_eq_permittivity_difference_mul_ratio (kc km p epar eperp : ℝ) (hkc : 0 < kc) (hkm : 0 < km) (hp : 0 < p)
    (hne : (1 - p) * kc + (1 + p) * km ≠ 0) (hne1 : eperp ≠ 0) (hne2 : epar ≠ 0)
    (eepar : epar = p * kc + (1 - p) * km)
    (eeperp : eperp = km * ((1 + p) * kc + (1 - p) * km) / ((1 - p) * kc + (1 + p) * km)) :
    eperp ^ 2 * (1 / eperp - 1 / epar) = (epar - eperp) * eperp / epar := by
  subst eeperp eepar
  grind

end EffectivePermittivitiesOfACylinderArray
